import Mathlib

/-!
# Drain current at the onset of saturation in the gradual-channel model

The two n-channel transistors of a GaN inverter are described by the gradual-channel model with constant mobility and constant threshold voltage, without gate currents, subthreshold currents or series resistances. Here mob is the electron mobility, Cg the gate capacitance per area, Wg the gate width and Lg the gate length. Vov is the overdrive, the gate-source voltage minus the threshold voltage. These five quantities are positive. Vds is the drain-source voltage.

The theorems take as given the unsaturated drain current

I = K·(Vov·Vds − Vds²/2), with K = mob·Cg·Wg/Lg,

which results from integrating the drift current from source to drain and holds for 0 ≤ Vds ≤ Vov. At Vds = Vov the mobile charge at the drain vanishes and saturation begins.
-/

open Real

namespace DrainCurrentAtTheOnsetOf

/-- At Vds = Vov, the unsaturated drain current K·(Vov·Vds − Vds²/2) equals K·Vov²/2, where K = mob·Cg·Wg/Lg. -/
theorem drain_current_at_saturation_onset (mob Cg Wg Lg Vov : ℝ) (hmob : 0 < mob) (hCg : 0 < Cg) (hWg : 0 < Wg) (hLg : 0 < Lg)
    (hVov : 0 < Vov) :
    mob * Cg * Wg / Lg * (Vov * Vov - Vov ^ 2 / 2) = mob * Cg * Wg / Lg * Vov ^ 2 / 2 := by
  ring

/-- The derivative of the unsaturated drain current expression with respect to Vds, at fixed overdrive Vov, is zero at Vds = Vov. -/
theorem drain_current_slope_zero_at_saturation_onset (mob Cg Wg Lg Vov : ℝ) (hmob : 0 < mob) (hCg : 0 < Cg) (hWg : 0 < Wg) (hLg : 0 < Lg)
    (hVov : 0 < Vov) :
    deriv (fun Vds ↦ mob * Cg * Wg / Lg * (Vov * Vds - Vds ^ 2 / 2)) Vov = 0 := by
  have hder : HasDerivAt (fun Vds ↦ mob * Cg * Wg / Lg * (Vov * Vds - Vds ^ 2 / 2)) _ Vov :=
    (((hasDerivAt_id' _).const_mul Vov).fun_sub (((hasDerivAt_id' _).fun_pow 2).div_const 2)).const_mul (mob * Cg * Wg / Lg)
  rw [hder.deriv]
  ring

end DrainCurrentAtTheOnsetOf
